import Mathlib

/-!
# Gain crossover between the ground and excited lines of a quantum-dot laser

Identical quantum dots amplify light on a ground line and an excited line. For electrons and holes alike, the ground shell has 2 states and the excited shell 4, an energy δ higher. Carriers are independent fermions in quasi-equilibrium at temperature T, with equal mean numbers of electrons and holes per dot. The lines do not overlap.

fe and fh are the probabilities that the electron state and the hole state of a transition are filled. x is exp[(μ − E)/kT], with μ the electron quasi-Fermi energy and E the electron energy of the ground shell, and w is exp(δ/kT). r is the saturated gain of the excited line divided by that of the ground line. a and ag both stand for (r + 1)/(r − 1). In units of the saturated ground-line gain, the line gains are (x − 1)/(x + 1) and r(x − w)/(x + w).
-/

open Real

namespace GainCrossoverBetweenTheGroundAnd

/-- The probability that both states of a transition are filled, minus the probability that both are empty, equals fe + fh − 1. -/
theorem net_gain_factor_eq_occupation_sum_sub_one (fe fh : ℝ) (hfe : 0 < fe) (hfh : 0 < fh) :
    fe * fh - (1 - fe) * (1 - fh) = fe + fh - 1 := by
  ring

/-- For a saturated gain ratio of 2, clearing the fractions in the equal-gain condition and subtracting the ground-line side from the excited-line side gives x² − 3(w − 1)x − w. -/
theorem crossover_quadratic_for_gain_ratio_two (x w : ℝ) (hx : 0 < x) (hw : 0 < w) :
    2 * (x - w) * (x + 1) - (x - 1) * (x + w) = x ^ 2 - 3 * (w - 1) * x - w := by
  ring

/-- For any positive gain ratio r other than 1, the excited-line gain minus the ground-line gain, in units of the saturated ground-line gain, is (r − 1) times a quadratic in x, divided by (x + w)(x + 1). -/
theorem gain_difference_eq_quadratic_over_denominators (x w r : ℝ) (hx : 0 < x) (hw : 0 < w) (hr : 0 < r) (hne : r - 1 ≠ 0) :
    r * (x - w) / (x + w) - (x - 1) / (x + 1) = (r - 1) * (x ^ 2 - (r + 1) / (r - 1) * (w - 1) * x - w) / ((x + w) * (x + 1)) := by
  field_simp
  ring

/-- At x = w, the crossover quadratic x² − a(w − 1)x − w has the value −(a − 1)w(w − 1). -/
theorem crossover_quadratic_at_w (a w : ℝ) (ha : 0 < a) (hw : 0 < w) :
    w ^ 2 - a * (w - 1) * w - w = (-(a - 1)) * w * (w - 1) := by
  ring

/-- At x = aw, the crossover quadratic x² − a(w − 1)x − w has the value (a² − 1)w. -/
theorem crossover_quadratic_at_a_mul_w (a w : ℝ) (ha : 0 < a) (hw : 0 < w) :
    (a * w) ^ 2 - a * (w - 1) * a * w - w = (a ^ 2 - 1) * w := by
  ring

/-- The excited-shell occupation ag/(ag + 1), which belongs to x = ag·w, equals (r + 1)/(2r) in terms of the gain ratio. -/
theorem excited_occupation_bound_in_terms_of_gain_ratio (r ag : ℝ) (hr : 0 < r) (hne : r - 1 ≠ 0) (hne1 : ag + 1 ≠ 0)
    (eag : ag = (r + 1) / (r - 1)) :
    ag / (ag + 1) = (r + 1) / (2 * r) := by
  subst eag
  grind

end GainCrossoverBetweenTheGroundAnd
